import Mathlib

/-!
# Velocity-space densities of sputtered atoms in two and three dimensions

A uniform, unbounded flat plate under steady ion bombardment emits atoms of mass mm without collisions. An atom leaves with speed v at the angle th from the surface normal, and its kinetic energy is E = mm·v²/2. The speed b is defined by the surface binding energy U = mm·b²/2. Two emission laws are taken as premises. With emission in a single plane, the flux per unit energy and plane angle is K·E·cos²(th)/(E + U)³. With emission in three dimensions, the flux per unit energy and solid angle is K·E·cos(th)/(E + U)³. K is the constant prefactor of the respective flux. Density is flux divided by the normal velocity v·cos(th). Conversion from energy and angle to velocity components multiplies by mm in the plane and by mm/v in three dimensions.
-/

open Real

namespace VelocitySpaceDensitiesOfSputteredAtoms

/-- For emission in a single plane, the flux multiplied by mm/(v·cos(th)) equals (4K/mm)·v·cos(th)/(v² + b²)³. This is the density of atoms per unit velocity area. -/
theorem one_plane_velocity_density_from_flux (v b K mm th : ℝ) (hv : 0 < v) (hb : 0 < b) (hK : 0 < K) (hmm : 0 < mm) (hth : 0 < th)
    (hne : v * cos th ≠ 0) :
    K * (mm * v ^ 2 / 2) * (cos th) ^ 2 / (mm * v ^ 2 / 2 + mm * b ^ 2 / 2) ^ 3 * mm / (v * cos th) = 4 * K / mm * v * cos th / (v ^ 2 + b ^ 2) ^ 3 := by
  field_simp
  ring

/-- For emission in three dimensions, the flux multiplied by mm/(v²·cos(th)) equals (4K/mm)/(v² + b²)³. This is the density of atoms per unit velocity volume. -/
theorem three_dimensional_velocity_density_from_flux (v b K mm th : ℝ) (hv : 0 < v) (hb : 0 < b) (hK : 0 < K) (hmm : 0 < mm) (hth : 0 < th)
    (hne : v ^ 2 * cos th ≠ 0) :
    K * (mm * v ^ 2 / 2) * cos th / (mm * v ^ 2 / 2 + mm * b ^ 2 / 2) ^ 3 * mm / (v ^ 2 * cos th) = 4 * K / mm / (v ^ 2 + b ^ 2) ^ 3 := by
  grind

end VelocitySpaceDensitiesOfSputteredAtoms
